import Mathlib

/-!
# Charge spread of a point dopant assigned to grid nodes

A dopant, treated as a point charge, lies on an axis of a uniform grid with spacing h, at position (j + f)h. Here j is the index of the node at or below the dopant and f is the fraction of the cell; the theorems assume f > 0. Cloud-in-cell assignment gives nodes j and j + 1 the weights 1 − f and f, conserving charge and dipole moment but introducing a spurious variance h²f(1 − f). Lengths below are in units of h and measured from node j, so the dopant sits at f and this variance is f(1 − f). For comparison, p0, p1 and p2 are weights, quadratic in f, on the three nodes at −1, 0 and 1, whose offsets from the dopant are −1 − f, −f and 1 − f.
-/

open Real

namespace ChargeSpreadOfAPointDopant

/-- The cloud-in-cell variance f(1 − f), in units of h², equals 1/4 minus the squared distance (f − 1/2)² of the dopant from the cell centre. -/
theorem cloud_in_cell_variance_completed_square (f : ℝ) (hf : 0 < f) :
    f * (1 - f) = 1 / 4 - (f - 1 / 2) ^ 2 := by
  ring

/-- For the weights p0 = (1/2 − f)²/2, p1 = 3/4 − f² and p2 = (1/2 + f)²/2 on the nodes at −1, 0 and 1, the weighted sum of squared distances from the dopant equals the cloud-in-cell variance f(1 − f) plus 2·p0, in units of h². -/
theorem three_node_second_moment_eq_cloud_in_cell_variance_add_twice_p0 (f p0 p1 p2 : ℝ) (hf : 0 < f) (ep0 : p0 = (1 / 2 - f) ^ 2 / 2) (ep1 : p1 = 3 / 4 - f ^ 2)
    (ep2 : p2 = (1 / 2 + f) ^ 2 / 2) :
    p0 * ((-1) - f) ^ 2 + p1 * f ^ 2 + p2 * (1 - f) ^ 2 = f * (1 - f) + 2 * p0 := by
  subst ep2 ep1 ep0
  ring

end ChargeSpreadOfAPointDopant
